import Mathlib

/-!
# Meyer's diffusion formula from free-path fluxes

Two dilute gases, a and b, diffuse into each other along z at uniform temperature and total pressure. Their number densities are na and nb. The density gradient of gas a is s = d(na)/dz, and that of gas b is −s because na + nb is uniform. The mean free paths are la and lb, and the mean thermal speeds are ca and cb. In the free-path model, taken as a premise, each gas has a number flux of −1/3 times its free path, its mean speed and its density gradient. A common drift of the whole gas at velocity Vd adds na·Vd and nb·Vd to these fluxes. Fluxes and Vd are positive towards +z. The value of Vd is given as (la·ca − lb·cb)·s/(3(na + nb)).
-/

open Real

namespace MeyerSDiffusionFormulaFromFree

/-- With the given drift velocity, the total number fluxes of the two gases add up to zero. -/
theorem net_number_flux_zero_with_drift (s na nb la lb ca cb Vd : ℝ) (hna : 0 < na) (hnb : 0 < nb) (hla : 0 < la) (hlb : 0 < lb)
    (hca : 0 < ca) (hcb : 0 < cb) (eVd : Vd = (la * ca - lb * cb) * s / (3 * (na + nb))) :
    (na + nb) * Vd - la * ca * s / 3 + lb * cb * s / 3 = 0 := by
  subst eVd
  field_simp
  ring

/-- With the given drift velocity, the total number flux of gas a is −D·s, where D = (nb·la·ca + na·lb·cb)/(3(na + nb)) is Meyer's diffusion coefficient. -/
theorem flux_of_gas_a_eq_meyer_form (s na nb la lb ca cb Vd : ℝ) (hna : 0 < na) (hnb : 0 < nb) (hla : 0 < la) (hlb : 0 < lb)
    (hca : 0 < ca) (hcb : 0 < cb) (eVd : Vd = (la * ca - lb * cb) * s / (3 * (na + nb))) :
    na * Vd - la * ca * s / 3 = (-(nb * la * ca + na * lb * cb)) * s / (3 * (na + nb)) := by
  subst eVd
  field_simp
  ring

end MeyerSDiffusionFormulaFromFree
